import Mathlib

/-!
# Screened interactions in cation Frenkel disorder

A rock-salt crystal contains silver interstitials of effective charge +q and vacancies of charge −q, each with number density nn. Around each defect, the other defects form a screening cloud that responds linearly to the potential and begins at the distance of closest approach Rs. The permittivity is e1, the thermal energy kT is t, and ks is the inverse screening length. Ls is −ln γ, where γ is the activity coefficient of a defect.

In reduced form, y = ks·Rs and b = q²/(4π·e1·t·Rs), so that −ln γ = b·y/(2(1 + y)). The feedback strength d is the derivative of −ln γ with respect to ln nn at fixed temperature, permittivity and Rs. Hs is the formation enthalpy of a defect pair without interactions, divided by 2kT.
-/

open Real

namespace ScreenedInteractionsInCationFrenkelDisorder

/-- Half of y times the derivative of −ln γ = b·y/(2(1 + y)) with respect to y, at fixed b, equals b·y/(4(1 + y)²). This is the feedback strength in terms of the reduced closest approach y. -/
theorem feedback_strength_from_screening_derivative (y b : ℝ) (hy : 0 < y) (hb : 0 < b) :
    y / 2 * deriv (fun y ↦ b * y / (2 * (1 + y))) y = b * y / (4 * (1 + y) ^ 2) := by
  have hder : HasDerivAt (fun y ↦ b * y / (2 * (1 + y))) _ y :=
    ((hasDerivAt_id' _).const_mul b).fun_div (((hasDerivAt_id' _).const_add 1).const_mul 2) (by positivity)
  rw [hder.deriv]
  ring

/-- The feedback strength b·y/(4(1 + y)²) differs from b/16 by exactly b(1 − y)²/(16(1 + y)²). -/
theorem feedback_strength_gap_to_b_div_sixteen (y b : ℝ) (hy : 0 < y) (hb : 0 < b) :
    b / 16 - b * y / (4 * (1 + y) ^ 2) = b * (1 - y) ^ 2 / (16 * (1 + y) ^ 2) := by
  field_simp
  ring

/-- At fixed defect density, temperature and permittivity, Rs times the derivative of −ln γ with respect to Rs equals −Ls·ks·Rs/(1 + ks·Rs). -/
theorem closest_approach_sensitivity_of_neg_log_activity (q e1 Rs t nn ks Ls : ℝ) (hq : 0 < q) (he1 : 0 < e1) (hRs : 0 < Rs) (ht : 0 < t)
    (hnn : 0 < nn) (eks : ks = √(2 * nn * q ^ 2 / (e1 * t)))
    (eLs : Ls = q ^ 2 * ks / (8 * π * e1 * t * (1 + ks * Rs))) :
    Rs * deriv (fun Rs ↦ q ^ 2 * √(2 * nn * q ^ 2 / (e1 * t)) / (8 * π * e1 * t * (1 + √(2 * nn * q ^ 2 / (e1 * t)) * Rs))) Rs = (-Ls) * ks * Rs / (1 + ks * Rs) := by
  subst eLs eks
  have hder : HasDerivAt (fun Rs ↦ q ^ 2 * √(2 * nn * q ^ 2 / (e1 * t)) / (8 * π * e1 * t * (1 + √(2 * nn * q ^ 2 / (e1 * t)) * Rs))) _ Rs :=
    (hasDerivAt_const _ (q ^ 2 * √(2 * nn * q ^ 2 / (e1 * t)))).fun_div ((((hasDerivAt_id' _).const_mul (√(2 * nn * q ^ 2 / (e1 * t)))).const_add 1).const_mul (8 * π * e1 * t)) (by positivity)
  rw [hder.deriv]
  field_simp
  ring

/-- With −ln γ written as 2(1 + y)d, the logarithmic temperature slope of the defect concentration, (Hs + ln γ − d)/(1 − d), exceeds the ideal slope Hs by d(Hs − 3 − 2y)/(1 − d). -/
theorem temperature_slope_excess_over_ideal (y Hs d : ℝ) (hy : 0 < y) (hHs : 0 < Hs) (hd : 0 < d) (hne : 1 - d ≠ 0) :
    (Hs - 2 * (1 + y) * d - d) / (1 - d) - Hs = d * (Hs - 3 - 2 * y) / (1 - d) := by
  field_simp
  ring

end ScreenedInteractionsInCationFrenkelDisorder
